import Mathlib

/-!
# Moment equations for cluster growth and edge-limited oxygen platelets

Clusters of x atoms (x taken as real) capture single atoms at rate a and emit them at rate b. Boundary fluxes aside, the m-th size moment changes at the density-weighted sum of G[xᵐ] = a((x+1)ᵐ−xᵐ) + b((x−1)ᵐ−xᵐ).

For disc-shaped oxygen platelets with edge-limited capture and linear Gibbs–Thomson emission, a = Ss·√x and b = √x+gs in reduced time. Ss is the constant oxygen concentration divided by the straight-edge solubility. The rim energy raises the chemical potential per atom by k_BT·gs/√x. With mean size N, z = √(x/N).

Replacing the average of √x by √N and dropping boundary fluxes, the reduced time from mean size N₀ to N is, for Ss>1, 2/(Ss−1) times the growth-time bracket Us−us+cs·log((Us−cs)/(us−cs)). Here Us = √N, us = √N₀, and cs = gs/(Ss−1) is the square root of the critical size.
-/

open Real

namespace MomentEquationsForClusterGrowthAnd

/-- When the capture and emission rates both equal x², the third-moment term G[x³] equals 6x³. -/
theorem third_moment_term_for_equal_quadratic_rates (x : ℝ) (hx : 0 < x) :
    x ^ 2 * ((x + 1) ^ 3 - x ^ 3) + x ^ 2 * ((x - 1) ^ 3 - x ^ 3) = 6 * x ^ 3 := by
  ring

/-- For the platelet rates a = Ss·√x and b = √x + gs, the second-moment term G[x²] equals 2(Ss − 1)(√x)³ − 2·gs·x + (Ss + 1)√x + gs. -/
theorem platelet_second_moment_term (x gs Ss : ℝ) (hx : 0 < x) (hgs : 0 < gs) (hSs : 0 < Ss) :
    Ss * √x * ((x + 1) ^ 2 - x ^ 2) + (√x + gs) * ((x - 1) ^ 2 - x ^ 2) = 2 * (Ss - 1) * (√x) ^ 3 - 2 * gs * x + (Ss + 1) * √x + gs := by
  grind

/-- The square root z of the relative size z² equals its cubic Taylor polynomial in z² − 1, minus the exact remainder (z − 1)⁴(z² + 4z + 5)/16. -/
theorem sqrt_relative_size_cubic_expansion_with_remainder (z : ℝ) (hz : 0 < z) :
    z = 1 + (z ^ 2 - 1) / 2 - (z ^ 2 - 1) ^ 2 / 8 + (z ^ 2 - 1) ^ 3 / 16 - (z - 1) ^ 4 * (z ^ 2 + 4 * z + 5) / 16 := by
  ring

/-- At fixed Us and us, the derivative of the growth-time bracket with respect to cs, the square root of the critical size, equals log(Us/us) at cs = 0. -/
theorem growth_time_bracket_derivative_at_zero_critical_size (Us us : ℝ) (hUs : 0 < Us) (hus : 0 < us) (hne : us - 0 ≠ 0) :
    deriv (fun cs ↦ Us - us + cs * log ((Us - cs) / (us - cs))) 0 = log (Us / us) := by
  have hder : HasDerivAt (fun cs ↦ Us - us + cs * log ((Us - cs) / (us - cs))) _ 0 :=
    ((hasDerivAt_id' _).fun_mul ((((hasDerivAt_id' _).const_sub Us).fun_div ((hasDerivAt_id' _).const_sub us) (by positivity)).log (by positivity))).const_add (Us - us)
  rw [hder.deriv]
  ring

end MomentEquationsForClusterGrowthAnd
